import Mathlib

/-!
# Chain-amplified ozone loss in alkaline water

In uniform alkaline ozonated water at constant temperature, ozone and hydroxide form two superoxide radicals. Superoxide reacts with ozone to give hydroxyl radicals, which either react with ozone, returning superoxide, or are removed by a scavenger. Other reactions are neglected. The pseudo-first-order rate coefficients of these three radical reactions are ga (superoxide with ozone), gb (hydroxyl with ozone) and gc (hydroxyl with scavenger).

With the radicals in steady state, ozone is lost at the rate q1·hy·oz·(3 + 4X), X = qp·oz/(qs·sc). Here oz, hy and sc are the concentrations of ozone, hydroxide and scavenger, and q1, qp and qs the rate constants of initiation, hydroxyl with ozone and hydroxyl with scavenger.

For the decay over time t, hy and sc are constant: kk = q1·hy, bb = qp/(qs·sc), c0 is the initial ozone concentration and f that at time t.
-/

open Real

namespace ChainAmplifiedOzoneLossInAlkaline

/-- The discriminant of the characteristic equation λ² − (ga + gb + gc)λ + ga·gc = 0, for the decay rates λ of deviations from the radical steady state, equals (ga − gc)² + gb² + 2gb(ga + gc). -/
theorem radical_relaxation_discriminant_eq (ga gb gc : ℝ) (hga : 0 < ga) (hgb : 0 < gb) (hgc : 0 < gc) :
    (ga + gb + gc) ^ 2 - 4 * ga * gc = (ga - gc) ^ 2 + gb ^ 2 + 2 * gb * (ga + gc) := by
  ring

/-- At fixed hydroxide and scavenger concentrations, the local reaction order of the ozone loss rate in ozone is (3 + 8X)/(3 + 4X). -/
theorem ozone_loss_reaction_order (q1 qp qs oz hy sc X : ℝ) (hq1 : 0 < q1) (hqp : 0 < qp) (hqs : 0 < qs) (hoz : 0 < oz)
    (hhy : 0 < hy) (hsc : 0 < sc) (eX : X = qp * oz / (qs * sc)) :
    oz * deriv (fun oz ↦ log (q1 * hy * oz * (3 + 4 * (qp * oz / (qs * sc))))) oz = (3 + 8 * X) / (3 + 4 * X) := by
  subst eX
  have hder : HasDerivAt (fun oz ↦ log (q1 * hy * oz * (3 + 4 * (qp * oz / (qs * sc))))) _ oz :=
    (((hasDerivAt_id' _).const_mul (q1 * hy)).fun_mul (((((hasDerivAt_id' _).const_mul qp).div_const (qs * sc)).const_mul 4).const_add 3)).log (by positivity)
  rw [hder.deriv]
  field_simp
  ring

/-- The closed expression f for the ozone concentration at time t satisfies the rate law df/dt = −kk·f·(3 + 4bb·f). -/
theorem ozone_decay_satisfies_rate_law (t kk bb c0 f : ℝ) (ht : 0 < t) (hkk : 0 < kk) (hbb : 0 < bb) (hc0 : 0 < c0)
    (hne : 3 + 4 * bb * c0 * (1 - exp ((-3) * kk * t)) ≠ 0)
    (ef : f = 3 * c0 * exp ((-3) * kk * t) / (3 + 4 * bb * c0 * (1 - exp ((-3) * kk * t)))) :
    deriv (fun t ↦ 3 * c0 * exp ((-3) * kk * t) / (3 + 4 * bb * c0 * (1 - exp ((-3) * kk * t)))) t = (-kk) * f * (3 + 4 * bb * f) := by
  subst ef
  have hder : HasDerivAt (fun t ↦ 3 * c0 * exp ((-3) * kk * t) / (3 + 4 * bb * c0 * (1 - exp ((-3) * kk * t)))) _ t :=
    (((hasDerivAt_id' _).const_mul ((-3) * kk)).exp.const_mul (3 * c0)).fun_div (((((hasDerivAt_id' _).const_mul ((-3) * kk)).exp.const_sub 1).const_mul (4 * bb * c0)).const_add 3) hne
  rw [hder.deriv]
  grind

/-- At time zero, the closed expression for the ozone concentration equals the initial concentration c0. -/
theorem ozone_decay_initial_value (kk bb c0 : ℝ) (hkk : 0 < kk) (hbb : 0 < bb) (hc0 : 0 < c0)
    (hne : 3 + 4 * bb * c0 * (1 - exp ((-3) * kk * 0)) ≠ 0) :
    3 * c0 * exp ((-3) * kk * 0) / (3 + 4 * bb * c0 * (1 - exp ((-3) * kk * 0))) = c0 := by
  norm_num

end ChainAmplifiedOzoneLossInAlkaline
